import Mathlib

/-!
# Response of the Γ-valley electron share in germanium to a change of conditions

Conduction electrons in germanium occupy the Γ valley and the L valleys in thermal equilibrium. With the density ratio R = n_Γ/n_L, the Γ share is s = R/(1 + R). For parabolic valleys with fixed masses and Boltzmann statistics, R = A exp(−Δ/kT), which is taken as a premise. Here Δ = E_Γ − E_L is the valley offset, kT the thermal energy and A = (m_Γ/m_dL)^(3/2), where m_Γ is the Γ mass and m_dL the combined density-of-states mass of the four L valleys.

In the first theorem, r is the ratio R before a change and f is the factor by which the change multiplies R. In the second, x is the offset Δ, u is kT, and r is the prefactor A; log is the natural logarithm.
-/

open Real

namespace ResponseOfTheValleyElectronShare

/-- If the positive density ratio r is multiplied by a positive factor f, the Γ share s = r/(1 + r) is multiplied by f/(1 + (f − 1)s), with this denominator assumed nonzero. -/
theorem share_factor_when_valley_ratio_is_scaled (r f : ℝ) (hr : 0 < r) (hf : 0 < f) (hne : 1 + (f - 1) * r / (1 + r) ≠ 0) :
    f * r / (1 + f * r) / (r / (1 + r)) = f / (1 + (f - 1) * r / (1 + r)) := by
  grind

/-- At fixed positive thermal energy u and prefactor r, the logarithm of the Γ share s = r exp(−x/u)/(1 + r exp(−x/u)) has the derivative −(1 − s)/u with respect to the valley offset x. -/
theorem deriv_log_share_wrt_valley_offset (x u r : ℝ) (hu : 0 < u) (hr : 0 < r) :
    deriv (fun x ↦ log (r * exp ((-x) / u) / (1 + r * exp ((-x) / u)))) x = (-(1 - r * exp ((-x) / u) / (1 + r * exp ((-x) / u)))) / u := by
  have hder : HasDerivAt (fun x ↦ log (r * exp ((-x) / u) / (1 + r * exp ((-x) / u)))) _ x :=
    ((((hasDerivAt_id' _).fun_neg.div_const u).exp.const_mul r).fun_div ((((hasDerivAt_id' _).fun_neg.div_const u).exp.const_mul r).const_add 1) (by positivity)).log (by positivity)
  rw [hder.deriv]
  field_simp
  ring

end ResponseOfTheValleyElectronShare
